import Mathlib

/-!
# Adsorption pseudocapacitance with the Frumkin isotherm

Protons from a solution are discharged on a metal electrode, each taking up one electron and becoming a neutral adatom. The surface has equivalent sites for at most one adatom each, occupied at random. Adsorption stays at equilibrium at constant temperature T and proton concentration. The coverage th is the occupied fraction of sites. The interaction parameter is gg = zw/(RT), where z is the number of neighbours of a site, w the molar energy of a pair of occupied neighbours (positive for repulsion) and R the gas constant. In the Frumkin isotherm, ln(th/(1 − th)) + gg·th equals a constant minus FE/(RT), with electrode potential E and Faraday constant F. The symbol u stands for th·(1 − th). The capacitance per area due to adsorption, divided by q₁F/(RT), is u/(1 + gg·u), where q₁ is the charge per area for one electron on every site.
-/

open Real

namespace AdsorptionPseudocapacitanceWithTheFrumkinIsotherm

/-- For repulsive adatoms, the derivative of ln(th/(1 − th)) + gg·th with respect to the coverage th has the reciprocal th·(1 − th)/(1 + gg·th·(1 − th)). -/
theorem reciprocal_slope_of_log_frumkin_isotherm (th gg : ℝ) (hth : 0 < th) (hgg : 0 < gg)
    (hne : deriv (fun th ↦ log (th / (1 - th)) + gg * th) th ≠ 0) (hne1 : 1 - th ≠ 0)
    (hne2 : 1 + gg * th * (1 - th) ≠ 0) :
    1 / deriv (fun th ↦ log (th / (1 - th)) + gg * th) th = th * (1 - th) / (1 + gg * th * (1 - th)) := by
  have hder : HasDerivAt (fun th ↦ log (th / (1 - th)) + gg * th) _ th :=
    (((hasDerivAt_id' _).fun_div ((hasDerivAt_id' _).const_sub 1) hne1).log (by positivity)).fun_add ((hasDerivAt_id' _).const_mul gg)
  rw [hder.deriv]
  field_simp
  ring

/-- For repulsive adatoms, the scaled capacitance u/(1 + gg·u) has the derivative 1/(1 + gg·u)² with respect to u. -/
theorem deriv_scaled_capacitance (gg u : ℝ) (hgg : 0 < gg) (hu : 0 < u) :
    deriv (fun u ↦ u / (1 + gg * u)) u = 1 / (1 + gg * u) ^ 2 := by
  have hder : HasDerivAt (fun u ↦ u / (1 + gg * u)) _ u :=
    (hasDerivAt_id' _).fun_div (((hasDerivAt_id' _).const_mul gg).const_add 1) (by positivity)
  rw [hder.deriv]
  ring

end AdsorptionPseudocapacitanceWithTheFrumkinIsotherm
